import Mathlib

/-!
# Narrow-band estimate of the charge neutrality level

The charge neutrality level of an interface is taken to be the zero, inside the gap, of the bulk crystal's on-site Green function, summed over the orbitals of one cell. One valence band and one conduction band are kept. The narrow-band approximation replaces each by a single pole at its centre (mean energy):

G₀(x) = a/(x − e1) + b/(x − e1 − dd).

Here x is the electron energy, and a and b are the weights of the valence and conduction bands (states per cell and spin). The valence band centre is e1, and dd is the separation of the centres, so the conduction band centre is e1 + dd. The theorems assume a, b, dd and e1 positive; for e1 this is a choice of energy zero. The narrow-band estimate of the level is E₀ = (a(e1 + dd) + b·e1)/(a + b).
-/

open Real

namespace NarrowBandEstimateOfTheCharge

/-- At the energy E₀, assumed different from both band centres, the valence band term of G₀ equals minus the conduction band term, so G₀(E₀) = 0. -/
theorem band_poles_cancel_at_narrow_band_level (a b dd e1 : ℝ) (ha : 0 < a) (hb : 0 < b) (hdd : 0 < dd) (he1 : 0 < e1)
    (hne : (a * (e1 + dd) + b * e1) / (a + b) - e1 ≠ 0)
    (hne1 : (a * (e1 + dd) + b * e1) / (a + b) - (e1 + dd) ≠ 0) :
    a / ((a * (e1 + dd) + b * e1) / (a + b) - e1) = (-b) / ((a * (e1 + dd) + b * e1) / (a + b) - (e1 + dd)) := by
  grind

/-- The level E₀ lies above the valence band centre by the separation dd of the centres times the valence band's fraction a/(a + b) of the total weight. -/
theorem narrow_band_level_distance_from_valence_centre (a b dd e1 : ℝ) (ha : 0 < a) (hb : 0 < b) (hdd : 0 < dd) (he1 : 0 < e1) :
    (a * (e1 + dd) + b * e1) / (a + b) - e1 = a * dd / (a + b) := by
  field_simp
  ring

/-- At E₀ = e1 + a·dd/(a + b), the derivative of G₀ with respect to energy is −(a + b)/(p·q·dd²), where p = a/(a + b) and q = b/(a + b) are the weight fractions of the valence and conduction bands. -/
theorem two_pole_green_function_slope_at_narrow_band_level (a b dd e1 : ℝ) (ha : 0 < a) (hb : 0 < b) (hdd : 0 < dd) (he1 : 0 < e1)
    (hne : e1 + a * dd / (a + b) - e1 ≠ 0) (hne1 : e1 + a * dd / (a + b) - e1 - dd ≠ 0) :
    deriv (fun x ↦ a / (x - e1) + b / (x - e1 - dd)) (e1 + a * dd / (a + b)) = (-(a + b)) / (a / (a + b) * (b / (a + b)) * dd ^ 2) := by
  have hder : HasDerivAt (fun x ↦ a / (x - e1) + b / (x - e1 - dd)) _ (e1 + a * dd / (a + b)) :=
    ((hasDerivAt_const _ a).fun_div ((hasDerivAt_id' _).sub_const e1) (by positivity)).fun_add ((hasDerivAt_const _ b).fun_div (((hasDerivAt_id' _).sub_const e1).sub_const dd) (by positivity))
  rw [hder.deriv]
  grind

end NarrowBandEstimateOfTheCharge
